import Mathlib

/-!
# Stability edge and subthreshold swing of a transistor with a negative-capacitance layer

A polar layer of constant capacitance −|C_F|, an Al₂O₃ interlayer and an n-type Ge body lie in series, laterally uniform and trap-free. Charges and capacitances are per area. With band bending ψ and semiconductor charge Q, the gate drive is V = ψ + Q/C_ox − Q/|C_F|. The current is taken proportional to the Boltzmann hole charge, so the subthreshold swing S obeys S/S₀ = 1 + C_s/C_ox − C_s/|C_F|, where S₀ = ln 10 · kT/q and C_s = dQ/dψ. Local stability at fixed V requires dV/dQ = 1/C_s + 1/C_ox − 1/|C_F| > 0, which sets a lower edge for |C_F|.

In the theorems, co is the interlayer capacitance C_ox, cs is the semiconductor capacitance C_s at the bias considered, and cn is its on-state value C_on. All three are positive.
-/

open Real

namespace StabilityEdgeAndSubthresholdSwingOf

/-- When |C_F| equals the series capacitance C_ox·C_s/(C_ox + C_s), the expression 1/C_s + 1/C_ox − 1/|C_F| for dV/dQ is zero. -/
theorem inverse_stack_capacitance_vanishes_at_stability_edge (co cs : ℝ) (hco : 0 < co) (hcs : 0 < cs) :
    1 / cs + 1 / co - 1 / (co * cs / (co + cs)) = 0 := by
  field_simp
  ring

/-- At fixed C_ox, the derivative of the lower stability edge C_ox·C_s/(C_ox + C_s) with respect to C_s is C_ox²/(C_ox + C_s)². -/
theorem deriv_stability_edge_wrt_semiconductor_capacitance (co cs : ℝ) (hco : 0 < co) (hcs : 0 < cs) :
    deriv (fun cs ↦ co * cs / (co + cs)) cs = co ^ 2 / (co + cs) ^ 2 := by
  have hder : HasDerivAt (fun cs ↦ co * cs / (co + cs)) _ cs :=
    ((hasDerivAt_id' _).const_mul co).fun_div ((hasDerivAt_id' _).const_add co) (by positivity)
  rw [hder.deriv]
  ring

/-- When |C_F| equals the on-state stability edge C_ox·C_on/(C_ox + C_on), the swing ratio S/S₀ = 1 + C_s/C_ox − C_s/|C_F| equals 1 − C_s/C_on. -/
theorem swing_ratio_at_on_state_stability_edge (co cs cn : ℝ) (hco : 0 < co) (hcs : 0 < cs) (hcn : 0 < cn) :
    1 + cs / co - cs / (co * cn / (co + cn)) = 1 - cs / cn := by
  field_simp
  ring

end StabilityEdgeAndSubthresholdSwingOf
